import Mathlib

/-!
# Lamellar gratings: static permittivity difference and low-contrast correction ratio

A lamellar grating has lines of permittivity a alternating with spaces of permittivity b; the lines fill the fraction x of the period. Both media are isotropic, lossless and non-magnetic. Light enters at normal incidence and travels parallel to the walls, with the electric field (TE) or the magnetic field (TM) along the lines.

In the static limit, where the pitch is very small against the wavelength, the effective permittivity is sp = x a + (1 − x) b for TE and st = a b / sm for TM, with sm = (1 − x) a + x b.

At finite pitch, both effective permittivities gain a correction quadratic in pitch over vacuum wavelength. The ratio of the TM correction to the TE correction is taken as a b sp / sm³. For the low-contrast case, a is written as b (1 + q), where q is the relative permittivity contrast.
-/

open Real

namespace LamellarGratingsStaticPermittivityDifferenceAnd

/-- The static effective permittivity for TE exceeds that for TM by x (1 − x) (a − b)² / sm. -/
theorem static_te_tm_permittivity_difference (a b x sm sp st : ℝ) (ha : 0 < a) (hb : 0 < b) (hx : 0 < x) (hne : sm ≠ 0)
    (esm : sm = (1 - x) * a + x * b) (esp : sp = x * a + (1 - x) * b) (est : st = a * b / sm) :
    sp - st = x * (1 - x) * (a - b) ^ 2 / sm := by
  subst est esp esm
  grind

/-- The derivative of the TM-to-TE correction ratio with respect to the relative contrast q, at q = 0 and fixed b and x, is 4x − 2. -/
theorem deriv_correction_ratio_at_zero_contrast (b x : ℝ) (hb : 0 < b) (hx : 0 < x) (hne : ((1 - x) * (b * (1 + 0)) + x * b) ^ 3 ≠ 0) :
    deriv (fun q ↦ b * (1 + q) * b * (x * (b * (1 + q)) + (1 - x) * b) / ((1 - x) * (b * (1 + q)) + x * b) ^ 3) 0 = 4 * x - 2 := by
  have hder : HasDerivAt (fun q ↦ b * (1 + q) * b * (x * (b * (1 + q)) + (1 - x) * b) / ((1 - x) * (b * (1 + q)) + x * b) ^ 3) _ 0 :=
    (((((hasDerivAt_id' _).const_add 1).const_mul b).mul_const b).fun_mul (((((hasDerivAt_id' _).const_add 1).const_mul b).const_mul x).add_const ((1 - x) * b))).fun_div ((((((hasDerivAt_id' _).const_add 1).const_mul b).const_mul (1 - x)).add_const (x * b)).fun_pow 3) (by positivity)
  rw [hder.deriv]
  field_simp
  ring

end LamellarGratingsStaticPermittivityDifferenceAnd
